import Mathlib

/-!
# Phonon heat conduction: a variational bound and a three-phonon process

Phonons in a crystal carry heat along a weak temperature gradient. A mode of frequency ω has the equilibrium occupation 1/(exp(theta/Ts) − 1), with theta = ħω/k_B and temperature Ts.

The linearized Boltzmann equation is A f = X, with collision matrix A (symmetric, positive definite on functions odd under wavevector reversal), drive X and response f. For an odd trial function g, Xf = (X,f), gX = (g,X) and gAg = (g,Ag), where (·,·) sums products over modes. For one collision, y1, y2, y3 are the terms s_i g_i, where s_i is the net number of phonons that mode i loses.

In the collinear process T(q+p) + T(−p) ↔ L(q), with linear dispersion, rr = v_L/v_T is the ratio of longitudinal to transverse sound speed, qq is the longitudinal wavenumber q, and p = q(rr − 1)/2.
-/

open Real

namespace PhononHeatConductionAVariationalBound

/-- The temperature derivative of the equilibrium phonon occupation 1/(exp(θ/T) − 1) is (θ/T²) exp(θ/T)/(exp(θ/T) − 1)². -/
theorem deriv_bose_occupation_wrt_temperature (theta Ts : ℝ) (htheta : 0 < theta) (hTs : 0 < Ts) (hne : exp (theta / Ts) - 1 ≠ 0)
    (hne1 : (exp (theta / Ts) - 1) ^ 2 ≠ 0) :
    deriv (fun Ts ↦ 1 / (exp (theta / Ts) - 1)) Ts = theta / Ts ^ 2 * exp (theta / Ts) / (exp (theta / Ts) - 1) ^ 2 := by
  have hder : HasDerivAt (fun Ts ↦ 1 / (exp (theta / Ts) - 1)) _ Ts :=
    (hasDerivAt_const _ 1).fun_div (((hasDerivAt_const _ theta).fun_div (hasDerivAt_id' _) (by positivity)).exp.sub_const 1) hne
  rw [hder.deriv]
  ring

/-- At t = (g,X)/(g,Ag), the quadratic expression (X,f) − 2t(g,X) + t²(g,Ag) equals (X,f) − (g,X)²/(g,Ag). -/
theorem variational_quadratic_at_optimal_scale (Xf gX gAg : ℝ) (hXf : 0 < Xf) (hgX : 0 < gX) (hgAg : 0 < gAg) :
    Xf - 2 * (gX / gAg) * gX + (gX / gAg) ^ 2 * gAg = Xf - gX ^ 2 / gAg := by
  field_simp
  ring

/-- For the three terms of one collision, three times the sum of their squares minus the square of their sum equals the sum of their squared pairwise differences. -/
theorem three_sum_sq_sub_sq_sum_eq_sum_sq_differences (y1 y2 y3 : ℝ) :
    3 * (y1 ^ 2 + y2 ^ 2 + y3 ^ 2) - (y1 + y2 + y3) ^ 2 = (y1 - y2) ^ 2 + (y2 - y3) ^ 2 + (y3 - y1) ^ 2 := by
  ring

/-- With p = q(v_L/v_T − 1)/2, the energy of the longitudinal phonon at q equals the total energy of the transverse phonons at q+p and −p. Energies are expressed in units of ħv_T. -/
theorem collinear_process_energy_balance (rr qq : ℝ) (hrr : 0 < rr) (hqq : 0 < qq) :
    rr * qq = qq + 2 * (qq * (rr - 1) / 2) := by
  ring

/-- With r = v_L/v_T, the fractions (r + 1)/(2r) and (r − 1)/(2r) of the longitudinal phonon's energy that belong to the two transverse phonons add up to one. -/
theorem transverse_energy_fractions_sum_to_one (rr : ℝ) (hrr : 0 < rr) :
    (rr + 1) / (2 * rr) + (rr - 1) / (2 * rr) = 1 := by
  field_simp
  ring

end PhononHeatConductionAVariationalBound
